import Mathlib

/-!
# Water vapour and liquid in the voids of a polymer film

A polymer film at uniform temperature T has rigid voids that hold all its water and no other gas. The vapour is ideal and the liquid incompressible; interfacial energies and adsorption are neglected. Per unit volume of the whole film, Cq is the total mass of water, Lq the mass of liquid and fq the void volume. The vapour then has density (Cq − Lq)/(fq − Lq/rl), where rl is the liquid density. As an independent variable, the vapour density is called q, and rs is its value at saturation. The symbol w stands for RT/M, with R the gas constant and M the molar mass of water, so the vapour pressure is w·q. The specific Helmholtz energy of the saturated vapour is as0. Lstar is the liquid mass per unit film volume given by (Cq − fq·rs)/(1 − rs/rl).
-/

open Real

namespace WaterVapourAndLiquidInThe

/-- For the specific Helmholtz energy as0 + w·ln(q/rs) of the vapour, the squared density times the derivative with respect to density equals the ideal-gas pressure w·q. -/
theorem vapour_pressure_from_helmholtz_energy (rs w q as0 : ℝ) (hrs : 0 < rs) (hw : 0 < w) (hq : 0 < q) (has0 : 0 < as0) :
    q ^ 2 * deriv (fun q ↦ as0 + w * log (q / rs)) q = w * q := by
  have hder : HasDerivAt (fun q ↦ as0 + w * log (q / rs)) _ q :=
    ((((hasDerivAt_id' _).div_const rs).log (by positivity)).const_mul w).const_add as0
  rw [hder.deriv]
  field_simp

/-- The function ln(q/rs) − (q − rs)/rl, which is the slope of the water's Helmholtz energy in the liquid mass divided by −w, has the derivative 1/q − 1/rl with respect to the vapour density q. -/
theorem deriv_scaled_free_energy_slope (rl rs q : ℝ) (hrl : 0 < rl) (hrs : 0 < rs) (hq : 0 < q) :
    deriv (fun q ↦ log (q / rs) - (q - rs) / rl) q = 1 / q - 1 / rl := by
  have hder : HasDerivAt (fun q ↦ log (q / rs) - (q - rs) / rl) _ q :=
    (((hasDerivAt_id' _).div_const rs).log (by positivity)).fun_sub (((hasDerivAt_id' _).sub_const rs).div_const rl)
  rw [hder.deriv]
  field_simp

/-- At fixed total water and void volume, the derivative of the vapour density with respect to the liquid mass Lq is −(fq − Cq/rl)/(fq − Lq/rl)². -/
theorem deriv_vapour_density_wrt_liquid_mass (Lq Cq fq rl : ℝ) (hLq : 0 < Lq) (hCq : 0 < Cq) (hfq : 0 < fq) (hrl : 0 < rl)
    (hne : fq - Lq / rl ≠ 0) (hne1 : (fq - Lq / rl) ^ 2 ≠ 0) :
    deriv (fun Lq ↦ (Cq - Lq) / (fq - Lq / rl)) Lq = (-(fq - Cq / rl)) / (fq - Lq / rl) ^ 2 := by
  have hder : HasDerivAt (fun Lq ↦ (Cq - Lq) / (fq - Lq / rl)) _ Lq :=
    ((hasDerivAt_id' _).const_sub Cq).fun_div (((hasDerivAt_id' _).div_const rl).const_sub fq) hne
  rw [hder.deriv]
  ring

end WaterVapourAndLiquidInThe
